import Mathlib

/-!
# Langmuir–Hinshelwood growth of polysilicon from silane: silane coverage and reaction orders

Polysilicon grows by SiH₄ → Si + 2 H₂ on a stationary, isothermal surface with equivalent sites. Silane adsorbs on one site and decomposes irreversibly; hydrogen adsorbs dissociatively on two. Adsorbates do not interact.

With partial pressures p_S, p_H2 and adsorption constants K_S, K_H, set a = K_S·p_S and g = √(K_H·p_H2). The symbol ep is the ratio of silane's decomposition rate coefficient to its desorption rate coefficient. All three are positive.

The silane coverages from the site balances are taken as hypotheses: thFin = a/((1 + ep)(1 + g) + a) at finite ep, and th = a/(1 + a + g) in the slow-decomposition limit ep → 0. In this limit the growth rate is proportional to th, so the reaction orders, its logarithmic derivatives with respect to p_S and p_H2, are (a/th)·∂th/∂a for silane and (g/(2·th))·∂th/∂g for hydrogen.
-/

open Real

namespace LangmuirHinshelwoodGrowthOfPolysiliconFrom

/-- The silane coverage thFin at finite ep falls short of its slow-decomposition limit th by the fraction ep(1 + g)/((1 + ep)(1 + g) + a). -/
theorem relative_shortfall_of_silane_coverage (a g ep th thFin : ℝ) (ha : 0 < a) (hg : 0 < g) (hep : 0 < ep)
    (eth : th = a / (1 + a + g)) (ethFin : thFin = a / ((1 + ep) * (1 + g) + a)) :
    1 - thFin / th = ep * (1 + g) / ((1 + ep) * (1 + g) + a) := by
  subst ethFin eth
  field_simp
  ring

/-- The reaction order in silane, (a/th)·∂th/∂a at fixed g, equals 1 − th, the fraction of sites not covered by silane. -/
theorem silane_order_eq_one_sub_silane_coverage (a g th : ℝ) (ha : 0 < a) (hg : 0 < g) (eth : th = a / (1 + a + g)) :
    a * deriv (fun a ↦ a / (1 + a + g)) a / th = 1 - th := by
  subst eth
  have hder : HasDerivAt (fun a ↦ a / (1 + a + g)) _ a :=
    (hasDerivAt_id' _).fun_div (((hasDerivAt_id' _).const_add 1).add_const g) (by positivity)
  rw [hder.deriv]
  field_simp

/-- The reaction order in hydrogen, (g/(2·th))·∂th/∂g at fixed a, equals −g/(2(1 + a + g)), which is minus half the hydrogen coverage g/(1 + a + g). -/
theorem hydrogen_order_eq_neg_half_hydrogen_coverage (a g th : ℝ) (ha : 0 < a) (hg : 0 < g) (eth : th = a / (1 + a + g)) :
    g / 2 * deriv (fun g ↦ a / (1 + a + g)) g / th = (-g) / (2 * (1 + a + g)) := by
  subst eth
  have hder : HasDerivAt (fun g ↦ a / (1 + a + g)) _ g :=
    (hasDerivAt_const _ a).fun_div ((hasDerivAt_id' _).const_add (1 + a)) (by positivity)
  rw [hder.deriv]
  field_simp
  ring

end LangmuirHinshelwoodGrowthOfPolysiliconFrom
